import Mathlib

/-!
# Two electrons in 1s orbitals: removal energy and the spin-summed Fock exchange fraction

Two opposite-spin electrons occupy 1s orbitals around a fixed nucleus, as in a model of H⁻ (nonrelativistic, uncorrelated, Hartree atomic units).

For a common orbital exponent ζ and nuclear charge Zs, the energy is ζ² − 2·Zs·ζ + 5ζ/4 − 5ζ/8 (kinetic, nuclear attraction, Hartree, exchange), taken at the optimal ζ = Zs−5/16. The removal energy Dz is the one-electron ion's energy −Zs²/2 minus this energy.

For exponents a (spin up) and b (spin down), w = n↓/n↑ is the local spin-density ratio. A local hybrid's Fock exchange fraction, formed from the spin-summed density n and kinetic energy density τ, is G = τ_W/τ, with τ_W = |∇n|²/(8n). Its form G = (a+bw)²/[(1+w)(a²+b²w)], named Gw, is taken as given. Gms denotes 4ab/(a+b)². In a = k(1+d), b = k(1−d), k is the mean exponent and d the relative splitting.
-/

open Real

namespace TwoElectronsInSOrbitalsRemoval

/-- For nuclear charge Zs > 0 and both electrons in a 1s orbital of exponent Zs − 5/16, the model's energy to remove one electron is Dz = (Zs²/2)[1 − 5/(4Zs) + 25/(128Zs²)]. -/
theorem removal_energy_for_common_exponent (Zs Dz : ℝ) (hZs : 0 < Zs)
    (eDz : Dz = (-Zs ^ 2) / 2 - ((Zs - 5 / 16) ^ 2 - 2 * Zs * (Zs - 5 / 16) + 5 * (Zs - 5 / 16) / 4 - 5 * (Zs - 5 / 16) / 8)) :
    Dz = Zs ^ 2 / 2 * (1 - 5 / (4 * Zs) + 25 / (128 * Zs ^ 2)) := by
  subst eDz
  field_simp
  ring

/-- For positive exponents a, b and a positive spin-density ratio w, the spin-summed Fock fraction falls short of 1 by (a − b)²w/[(1 + w)(a² + b²w)]. -/
theorem one_minus_spin_summed_fock_fraction (a b w Gw : ℝ) (ha : 0 < a) (hb : 0 < b) (hw : 0 < w)
    (eGw : Gw = (a + b * w) ^ 2 / ((1 + w) * (a ^ 2 + b ^ 2 * w))) :
    1 - Gw = (a - b) ^ 2 * w / ((1 + w) * (a ^ 2 + b ^ 2 * w)) := by
  subst eGw
  field_simp
  ring

/-- For positive exponents a and b, the derivative of 1 − G with respect to the spin-density ratio w equals (1 − b/a)² at w = 0. -/
theorem slope_of_one_minus_fock_fraction_at_zero_density_ratio (a b : ℝ) (ha : 0 < a) (hb : 0 < b) (hne : (1 + 0) * (a ^ 2 + b ^ 2 * 0) ≠ 0) :
    deriv (fun w ↦ 1 - (a + b * w) ^ 2 / ((1 + w) * (a ^ 2 + b ^ 2 * w))) 0 = (1 - b / a) ^ 2 := by
  have hder : HasDerivAt (fun w ↦ 1 - (a + b * w) ^ 2 / ((1 + w) * (a ^ 2 + b ^ 2 * w))) _ 0 :=
    (((((hasDerivAt_id' _).const_mul b).const_add a).fun_pow 2).fun_div (((hasDerivAt_id' _).const_add 1).fun_mul (((hasDerivAt_id' _).const_mul (b ^ 2)).const_add (a ^ 2))) (by positivity)).const_sub 1
  rw [hder.deriv]
  field_simp
  ring

/-- For positive exponents a and b, the spin-summed Fock fraction takes the value Gms = 4ab/(a + b)² at the spin-density ratio w = a/b. -/
theorem fock_fraction_where_density_ratio_equals_exponent_ratio (a b Gms : ℝ) (ha : 0 < a) (hb : 0 < b) (eGms : Gms = 4 * a * b / (a + b) ^ 2) :
    (a + b * (a / b)) ^ 2 / ((1 + a / b) * (a ^ 2 + b ^ 2 * (a / b))) = Gms := by
  subst eGms
  field_simp
  ring

/-- For exponents a = k(1 + d) and b = k(1 − d) with k and d positive, the expression 4ab/(a + b)² for the spin-summed Fock fraction at w = a/b equals 1 − d². -/
theorem fock_fraction_at_exponent_ratio_in_terms_of_splitting (k d : ℝ) (hk : 0 < k) (hd : 0 < d) (hne : (k * (1 + d) + k * (1 - d)) ^ 2 ≠ 0) :
    4 * (k * (1 + d)) * (k * (1 - d)) / (k * (1 + d) + k * (1 - d)) ^ 2 = 1 - d ^ 2 := by
  field_simp
  ring

end TwoElectronsInSOrbitalsRemoval
